import Mathlib

/-!
# Electron transport in an npn transistor base beyond low injection

The base of an npn transistor is one-dimensional and quasi-neutral, with uniform acceptor density N, so the hole and electron densities obey p = N + n. Assume Boltzmann statistics, constant electron diffusivity Dₙ, no recombination, a flat hole quasi-Fermi level and n = 0 at the collector side. Drift and diffusion then give the electron current density qDₙ(1/p)·d(np)/dx = qDₙ(1 + n/p)·dn/dx, with q the elementary charge. Integrating across the base gives j = 2d − ln(1 + d). Here the variable d is the injection level, the emitter-side electron density divided by N, and j is the collector current in units of qADₙN/W, for base area A and width W.

The first theorem uses a trial profile n(x) = n0·exp(−x), not the actual base profile, with x a dimensionless position and n0 the electron density at x = 0.
-/

open Real

namespace ElectronTransportInAnNpnTransistor

/-- For the trial electron profile n = n0·exp(−x) and hole density p = N + n, with x, N and n0 positive, (1/p)·d(np)/dx equals (1 + n/p)·dn/dx. -/
theorem drift_diffusion_factor_for_exponential_profile (x N n0 : ℝ) (hx : 0 < x) (hN : 0 < N) (hn0 : 0 < n0) :
    deriv (fun x ↦ n0 * exp (-x) * (N + n0 * exp (-x))) x / (N + n0 * exp (-x)) = (1 + n0 * exp (-x) / (N + n0 * exp (-x))) * deriv (fun x ↦ n0 * exp (-x)) x := by
  have hder1 : HasDerivAt (fun x ↦ n0 * exp (-x) * (N + n0 * exp (-x))) _ x :=
    ((hasDerivAt_id' _).fun_neg.exp.const_mul n0).fun_mul (((hasDerivAt_id' _).fun_neg.exp.const_mul n0).const_add N)
  have hder2 : HasDerivAt (fun x ↦ n0 * exp (-x)) _ x :=
    (hasDerivAt_id' _).fun_neg.exp.const_mul n0
  rw [hder1.deriv, hder2.deriv]
  field_simp
  ring

/-- At any positive injection level d, the derivative of the reduced collector current j = 2d − ln(1 + d) with respect to d is (1 + 2d)/(1 + d). -/
theorem reduced_collector_current_deriv_wrt_injection_level (d : ℝ) (hd : 0 < d) :
    deriv (fun d ↦ 2 * d - log (1 + d)) d = (1 + 2 * d) / (1 + d) := by
  have hder : HasDerivAt (fun d ↦ 2 * d - log (1 + d)) _ d :=
    ((hasDerivAt_id' _).const_mul 2).fun_sub (((hasDerivAt_id' _).const_add 1).log (by positivity))
  rw [hder.deriv]
  field_simp
  ring

end ElectronTransportInAnNpnTransistor
